import Mathlib

/-!
# Pull rate and grown-in point defects in a silicon crystal

A silicon crystal grows steadily at pull rate w, without radial diffusion. At depth z from the interface, g is the magnitude of the axial temperature gradient at the interface, and the vacancy and interstitial concentrations near it are modelled as cv·exp(−p·g·z) and ci·exp(−q·g·z), with diffusion coefficients dv and di. Here cv and ci are the equilibrium values at the interface, and p and q are positive constants.

After recombination in pairs, the residual (vacancy minus interstitial concentration) is s·(1 − x·g/w), where s = cv − ci > 0 and x = (di·ci·q − dv·cv·p)/s > 0. Harmful defects are absent while the residual lies between −b·s and a·s. The ratio of the highest to the lowest g across the interface is r. In units of x times the lowest g, the upper and lower limits on w are 1/(1 − a) and r/(1 + b).
-/

open Real

namespace PullRateAndGrownInPoint

/-- For the exponential concentration profiles, the net flux of vacancies minus interstitials at the interface is w·(cv − ci) − (di·ci·q − dv·cv·p)·g. -/
theorem net_defect_flux_at_interface (g w p q cv ci dv di : ℝ) (hg : 0 < g) (hw : 0 < w) (hp : 0 < p) (hq : 0 < q)
    (hcv : 0 < cv) (hci : 0 < ci) (hdv : 0 < dv) (hdi : 0 < di) :
    w * (cv * exp ((-p) * g * 0) - ci * exp ((-q) * g * 0)) - dv * deriv (fun z ↦ cv * exp ((-p) * g * z)) 0 + di * deriv (fun z ↦ ci * exp ((-q) * g * z)) 0 = w * (cv - ci) - (di * ci * q - dv * cv * p) * g := by
  have hder1 : HasDerivAt (fun z ↦ cv * exp ((-p) * g * z)) _ 0 :=
    ((hasDerivAt_id' _).const_mul ((-p) * g)).exp.const_mul cv
  have hder2 : HasDerivAt (fun z ↦ ci * exp ((-q) * g * z)) _ 0 :=
    ((hasDerivAt_id' _).const_mul ((-q) * g)).exp.const_mul ci
  rw [hder1.deriv, hder2.deriv]
  simp
  ring

/-- The derivative of the residual s·(1 − x·g/w) with respect to the magnitude g of the temperature gradient, at fixed pull rate, is −x·s/w. -/
theorem deriv_residual_wrt_gradient_magnitude (x g w s : ℝ) (hx : 0 < x) (hg : 0 < g) (hw : 0 < w) (hs : 0 < s) :
    deriv (fun g ↦ s * (1 - x * g / w)) g = (-x) * s / w := by
  have hder : HasDerivAt (fun g ↦ s * (1 - x * g / w)) _ g :=
    ((((hasDerivAt_id' _).const_mul x).div_const w).const_sub 1).const_mul s
  rw [hder.deriv]
  ring

/-- The difference between the upper and lower pull-rate limits, divided by their sum, equals (L − r)/(L + r) with L = (1 + b)/(1 − a). -/
theorem relative_pull_rate_tolerance_eq (a b r : ℝ) (ha : 0 < a) (hb : 0 < b) (hr : 0 < r) (hne : 1 / (1 - a) + r / (1 + b) ≠ 0)
    (hne1 : 1 - a ≠ 0) (hne2 : (1 + b) / (1 - a) + r ≠ 0) :
    (1 / (1 - a) - r / (1 + b)) / (1 / (1 - a) + r / (1 + b)) = ((1 + b) / (1 - a) - r) / ((1 + b) / (1 - a) + r) := by
  field_simp

end PullRateAndGrownInPoint
